import Mathlib

/-!
# Power loss from misaligned reflectance peaks in a mirror train

Light with a flat spectrum reflects once from each of n mirrors with Gaussian reflectance of peak R and full width at half maximum w. Here x is wavelength minus the design wavelength λ, and d1, d2, d3 are three mirrors' peak offsets. Offsets multiply the delivered power by exp(−X), defining the loss exponent X.

Take independent normal offsets with zero mean and standard deviation ελ; u = ε² is the relative variance of the multilayer period. Two trains share n, u and the source, with q = 4 ln2 (λ₁/w₁)² for train 1 and p = 4 ln2 (λ₂/w₂)² for train 2. The mean power ratio of train 2 to train 1 is Q = Q₀[(1+2qu)/(1+2pu)]^((n−1)/2), where Q₀ = (R₂/R₁)ⁿw₂/w₁. At break-even (Q = 1), ln(R₂/R₁) equals ln(w₁/w₂)/n plus a scatter term. These formulas are taken as given.
-/

open Real

namespace PowerLossFromMisalignedReflectancePeaks

/-- For three mirrors, the sum of the squared distances of x from the peak offsets equals three times the squared distance of x from the mean offset, plus the sum of the squared deviations of the offsets from their mean. -/
theorem three_mirror_squared_detunings_split_about_mean_offset (x d1 d2 d3 : ℝ) :
    (x - d1) ^ 2 + (x - d2) ^ 2 + (x - d3) ^ 2 = 3 * (x - (d1 + d2 + d3) / 3) ^ 2 + (d1 - (d1 + d2 + d3) / 3) ^ 2 + (d2 - (d1 + d2 + d3) / 3) ^ 2 + (d3 - (d1 + d2 + d3) / 3) ^ 2 := by
  ring

/-- The coefficient 3(n−1) + (n−1)(n−2), which arises in the second moment of the loss exponent X for normal offsets, equals n² − 1. -/
theorem loss_exponent_second_moment_coefficient_simplifies (n : ℝ) (hn : 0 < n) :
    3 * (n - 1) + (n - 1) * (n - 2) = n ^ 2 - 1 := by
  ring

/-- For positive n, p and q, the scatter term (n−1)/(2n) · ln[(1+2pu)/(1+2qu)] of the break-even condition has derivative (1 − 1/n)(p − q) with respect to the relative period variance u at u = 0. -/
theorem break_even_scatter_term_slope_at_zero_variance (n p q : ℝ) (hn : 0 < n) (hp : 0 < p) (hq : 0 < q) (hne : 1 + 2 * 0 * q ≠ 0) :
    deriv (fun u ↦ (n - 1) / (2 * n) * log ((1 + 2 * u * p) / (1 + 2 * u * q))) 0 = (1 - 1 / n) * (p - q) := by
  have hder : HasDerivAt (fun u ↦ (n - 1) / (2 * n) * log ((1 + 2 * u * p) / (1 + 2 * u * q))) _ 0 :=
    ((((((hasDerivAt_id' _).const_mul 2).mul_const p).const_add 1).fun_div ((((hasDerivAt_id' _).const_mul 2).mul_const q).const_add 1) (by positivity)).log (by positivity)).const_mul ((n - 1) / (2 * n))
  rw [hder.deriv]
  field_simp
  ring

/-- For positive u, p and q, the quotient (1+2qu)/(1+2pu), the base of the power in the mean power ratio Q, has derivative 2(q − p)/(1+2pu)² with respect to the relative period variance u. -/
theorem power_ratio_base_derivative_in_period_variance (u p q : ℝ) (hu : 0 < u) (hp : 0 < p) (hq : 0 < q) :
    deriv (fun u ↦ (1 + 2 * q * u) / (1 + 2 * p * u)) u = 2 * (q - p) / (1 + 2 * p * u) ^ 2 := by
  have hder : HasDerivAt (fun u ↦ (1 + 2 * q * u) / (1 + 2 * p * u)) _ u :=
    (((hasDerivAt_id' _).const_mul (2 * q)).const_add 1).fun_div (((hasDerivAt_id' _).const_mul (2 * p)).const_add 1) (by positivity)
  rw [hder.deriv]
  ring

end PowerLossFromMisalignedReflectancePeaks
